import Mathlib

/-!
# Angle-averaged motion along a curved reaction path

A classical system moves along a curved reaction path in a mass-weighted plane, with a harmonic vibration normal to the path. The path motion is slow, so the vibrational action is conserved. Here s is arc length, ps the path momentum in action–angle coordinates, kc the curvature, Qn the normal displacement, q the vibrational angle, Ja the action, ws and wc the angular frequency ω, and As the amplitude A = √(2·Ja/ω). The generating function S = s·ps + ½ω·Qn²·cot q introduces action and angle.

With x = kc·A, the angle-averaged kinetic energy along the path is ½ps²(1 − x²)^(−3/2), whose leading curvature correction is ¾kc²A²ps². The first omitted term, of order ps⁴, is ΔH = −kc²ps⁴D(x)/(4ω²), where D(x) = (5 + 15x²/4)/(1 − x²)^(9/2) − 3/(1 − x²)⁴. The theorems take s, q, Ja, ps, kc and wc positive.
-/

open Real

namespace AngleAveragedMotionAlongACurved

/-- For the particular frequency ws = 1 + s² and sin q ≠ 0, the transverse momentum ∂S/∂Qn at Qn = As·sin q equals ws·As·cos q. -/
theorem generating_function_gives_transverse_momentum_for_example_frequency (s q Ja ps ws As : ℝ) (hs : 0 < s) (hq : 0 < q) (hJa : 0 < Ja) (hps : 0 < ps)
    (hne : 2 * sin q ≠ 0) (ews : ws = 1 + s ^ 2) (eAs : As = √(2 * Ja / ws)) :
    deriv (fun Qn ↦ s * ps + (1 + s ^ 2) * Qn ^ 2 * cos q / (2 * sin q)) (As * sin q) = ws * As * cos q := by
  subst eAs ews
  have hder : HasDerivAt (fun Qn ↦ s * ps + (1 + s ^ 2) * Qn ^ 2 * cos q / (2 * sin q)) _ (√(2 * Ja / (1 + s ^ 2)) * sin q) :=
    (((((hasDerivAt_id' _).fun_pow 2).const_mul (1 + s ^ 2)).mul_const (cos q)).div_const (2 * sin q)).const_add (s * ps)
  rw [hder.deriv]
  grind

/-- At the displacement Qn = −kc·ps²/wc², the harmonic potential wc²·Qn²/2 plus the linear coupling kc·Qn·ps² equals −kc²ps⁴D(0)/(4wc²), the omitted term ΔH with D taken at x = 0. -/
theorem displaced_oscillator_energy_eq_omitted_term_at_small_curvature (ps kc wc : ℝ) (hps : 0 < ps) (hkc : 0 < kc) (hwc : 0 < wc) (hne : (√(1 - 0)) ^ 9 ≠ 0)
    (hne1 : (1 - 0) ^ 4 ≠ 0) :
    wc ^ 2 * ((-kc) * ps ^ 2 / wc ^ 2) ^ 2 / 2 + kc * ((-kc) * ps ^ 2 / wc ^ 2) * ps ^ 2 = (-kc ^ 2) * ps ^ 4 * ((5 + 15 * 0 / 4) * (1 / (√(1 - 0)) ^ 9) - 3 * (1 / (1 - 0) ^ 4)) / (4 * wc ^ 2) := by
  field_simp
  ring

/-- The small-curvature magnitude kc²ps⁴/(2wc²) of the omitted term, divided by the retained correction ¾kc²A²ps² with A² = 2·Ja/wc, equals ps²/(3·wc·Ja). -/
theorem ratio_of_omitted_term_to_leading_curvature_correction (Ja ps kc wc : ℝ) (hJa : 0 < Ja) (hps : 0 < ps) (hkc : 0 < kc) (hwc : 0 < wc) :
    kc ^ 2 * ps ^ 4 / (2 * wc ^ 2) / (3 / 4 * kc ^ 2 * (2 * Ja / wc) * ps ^ 2) = ps ^ 2 / (3 * wc * Ja) := by
  field_simp
  ring

end AngleAveragedMotionAlongACurved
